import Mathlib

/-!
# Screening and electrostatic free energy in the extended Debye–Hückel model

Ions are hard spheres of common diameter d, their distance of closest approach, in a solvent of permittivity ep (SI units) at temperature T. Their mean densities follow Boltzmann factors linearised in the mean potential ψ around a central ion; u = eψ/(k_B T), with e the elementary charge. Cations and anions have bulk number densities n1, n2 and charges z1·e, −z2·e, with z1, z2 > 0; the solution is neutral. lb = e²/(4π·ep·k_B T) is the Bjerrum length. Both k and kk denote the inverse Debye length √(4π·lb·(n1·z1² + n2·z2²)).

Two results of the model are taken as given. The ionic atmosphere produces the potential phi_sym = −q·k/(4π·ep·(1 + k·d)) at the centre of an ion of charge q > 0. The electrostatic Helmholtz free energy per volume, divided by k_B T, is −[ln(1 + k·d) − k·d + (k·d)²/2]/(4π·d³).
-/

open Real

namespace ScreeningAndElectrostaticFreeEnergyIn

/-- The Boltzmann charge density in units of e, n1·z1·exp(−z1·u) − n2·z2·exp(z2·u), has derivative −(n1·z1² + n2·z2²) with respect to the reduced potential u at u = 0. -/
theorem boltzmann_charge_density_slope_at_zero_potential (n1 n2 z1 z2 : ℝ) (hn1 : 0 < n1) (hn2 : 0 < n2) (hz1 : 0 < z1) (hz2 : 0 < z2) :
    deriv (fun u ↦ n1 * z1 * exp ((-z1) * u) - n2 * z2 * exp (z2 * u)) 0 = -(n1 * z1 ^ 2 + n2 * z2 ^ 2) := by
  have hder : HasDerivAt (fun u ↦ n1 * z1 * exp ((-z1) * u) - n2 * z2 * exp (z2 * u)) _ 0 :=
    (((hasDerivAt_id' _).const_mul (-z1)).exp.const_mul (n1 * z1)).fun_sub (((hasDerivAt_id' _).const_mul z2).exp.const_mul (n2 * z2))
  rw [hder.deriv]
  simp
  ring

/-- The potential phi_sym of the ionic atmosphere at the central ion equals −q/(4π·ep·(d + 1/k)), the potential at the centre of a spherical shell of charge −q and radius d + 1/k. -/
theorem atmosphere_potential_eq_countercharge_shell_potential (k d q ep phi_sym : ℝ) (hk : 0 < k) (hd : 0 < d) (hq : 0 < q) (hep : 0 < ep)
    (ephi_sym : phi_sym = (-q) * k / (4 * π * ep * (1 + k * d))) :
    phi_sym = (-q) / (4 * π * ep * (d + 1 / k)) := by
  subst ephi_sym
  field_simp
  ring

/-- At fixed d, the electrostatic free energy per volume, divided by k_B T, has derivative −k²/(4π·(1 + k·d)) with respect to the inverse Debye length k. -/
theorem free_energy_density_deriv_wrt_inverse_debye_length (k d : ℝ) (hk : 0 < k) (hd : 0 < d) :
    deriv (fun k ↦ (-(log (1 + k * d) - k * d + (k * d) ^ 2 / 2)) / (4 * π * d ^ 3)) k = (-k ^ 2) / (4 * π * (1 + k * d)) := by
  have hder : HasDerivAt (fun k ↦ (-(log (1 + k * d) - k * d + (k * d) ^ 2 / 2)) / (4 * π * d ^ 3)) _ k :=
    ((((((hasDerivAt_id' _).mul_const d).const_add 1).log (by positivity)).fun_sub ((hasDerivAt_id' _).mul_const d)).fun_add ((((hasDerivAt_id' _).mul_const d).fun_pow 2).div_const 2)).fun_neg.div_const (4 * π * d ^ 3)
  rw [hder.deriv]
  field_simp
  ring

/-- At fixed anion density n2 and Bjerrum length lb, the inverse Debye length kk has derivative 2π·lb·z1²/kk with respect to the cation density n1. -/
theorem inverse_debye_length_deriv_wrt_cation_density (lb n1 n2 z1 z2 kk : ℝ) (hlb : 0 < lb) (hn1 : 0 < n1) (hn2 : 0 < n2) (hz1 : 0 < z1)
    (hz2 : 0 < z2) (ekk : kk = √(4 * π * lb * (n1 * z1 ^ 2 + n2 * z2 ^ 2))) :
    deriv (fun n1 ↦ √(4 * π * lb * (n1 * z1 ^ 2 + n2 * z2 ^ 2))) n1 = 2 * π * lb * z1 ^ 2 / kk := by
  subst ekk
  have hder : HasDerivAt (fun n1 ↦ √(4 * π * lb * (n1 * z1 ^ 2 + n2 * z2 ^ 2))) _ n1 :=
    ((((hasDerivAt_id' _).mul_const (z1 ^ 2)).add_const (n2 * z2 ^ 2)).const_mul (4 * π * lb)).sqrt (by positivity)
  rw [hder.deriv]
  ring

end ScreeningAndElectrostaticFreeEnergyIn
